import Mathlib

/-!
# Free zinc and zinc chloride in the growth gas of zinc-doped GaP

In the growth gas of zinc-doped GaP, HCl converts zinc vapour into chloride: Zn + 2 HCl ⇌ ZnCl₂ + H₂. The gases are ideal and in equilibrium at fixed temperature and volume, and Zn and ZnCl₂ are the only zinc species. kk is the equilibrium constant p(ZnCl₂)·p(H₂)/(p(Zn)·p(HCl)²), an inverse pressure. cc and hh are the pressures of HCl and H₂ before zinc reacts, and zz is the total zinc pressure. The ratio of chloride to free zinc for scarce zinc, which leaves cc and hh nearly unchanged, is x = kk·cc²/hh. It is written out in the first two theorems and appears as a positive number x in the third. With zinc in large excess, the HCl is used up and the chloride pressure tends to cc/2.
-/

open Real

namespace FreeZincAndZincChlorideIn

/-- With the HCl and H₂ pressures kept at cc and hh, the free zinc pressure zz/(1 + kk·cc²/hh) and the chloride pressure that makes up the rest of zz satisfy the equilibrium condition with constant kk. -/
theorem free_zinc_pressure_satisfies_equilibrium (kk cc hh zz : ℝ) (hkk : 0 < kk) (hcc : 0 < cc) (hhh : 0 < hh) (hzz : 0 < zz) :
    kk * (zz / (1 + kk * cc ^ 2 / hh)) * cc ^ 2 = (zz - zz / (1 + kk * cc ^ 2 / hh)) * hh := by
  field_simp
  ring

/-- The derivative of the logarithm of the free zinc fraction 1/(1 + x) with respect to the logarithm of the HCl pressure cc is −2x/(1 + x), where x = kk·cc²/hh. -/
theorem local_exponent_of_free_zinc_fraction_in_hcl (kk cc hh : ℝ) (hkk : 0 < kk) (hcc : 0 < cc) (hhh : 0 < hh) :
    cc * deriv (fun cc ↦ log (1 / (1 + kk * cc ^ 2 / hh))) cc = (-2) * (kk * cc ^ 2 / hh) / (1 + kk * cc ^ 2 / hh) := by
  have hder : HasDerivAt (fun cc ↦ log (1 / (1 + kk * cc ^ 2 / hh))) _ cc :=
    ((hasDerivAt_const _ 1).fun_div (((((hasDerivAt_id' _).fun_pow 2).const_mul kk).div_const hh).const_add 1) (by positivity)).log (by positivity)
  rw [hder.deriv]
  field_simp
  ring

/-- At the total zinc pressure cc·(1 + x)/(2x), the free zinc pressure given by the scarce-zinc law, the total divided by 1 + x, equals that given by the excess-zinc line, the total minus cc/2. -/
theorem scarce_and_excess_zinc_lines_meet (x cc : ℝ) (hx : 0 < x) (hcc : 0 < cc) :
    cc * (1 + x) / (2 * x) / (1 + x) = cc * (1 + x) / (2 * x) - cc / 2 := by
  field_simp
  ring

end FreeZincAndZincChlorideIn
